import Mathlib

/-!
# Delay-locked loop with extra latency: jitter enhancement and characteristic polynomial

A delay-locked loop aligns clock edge n with a jitter-free reference. Its timing error is eₙ = cₙ + wₙ, where cₙ is the delay line's offset and wₙ is zero-mean white delay noise of variance s². With a linear, noiseless detector and D extra cycles of latency, the update is cₙ₊₁ = cₙ − K·e(n−D). The dimensionless gain K is the delay removed per unit of measured error.

In the stationary state of a stable loop, R(k) is the covariance of offsets k cycles apart, the error variance is σₑ² = R(0) + s², and the jitter enhancement is G_D = σₑ²/s².

Without noise, cₙ = zⁿ is a solution when z is a root of the characteristic polynomial p(z) = z^D·(z − 1) + K. The theorems are algebraic steps of this analysis, with K and z real.
-/

open Real

namespace DelayLockedLoopWithExtraLatency

/-- For K > 0 and K ≠ 2, the expression 1 + K²/(1 − (1 − K)²) for the jitter enhancement G₀ of the loop without extra latency equals 2/(2 − K). -/
theorem jitter_enhancement_without_extra_latency (K : ℝ) (hK : 0 < K) (hne : 1 - (1 - K) ^ 2 ≠ 0) (hne1 : 2 - K ≠ 0) :
    1 + K ^ 2 / (1 - (1 - K) ^ 2) = 2 / (2 - K) := by
  field_simp
  ring

/-- For real z > 0 with z ≠ 1, the term z/(z − 1) of the logarithmic derivative d ln K/d ln z = D + z/(z − 1) along a root of p, and the same term evaluated at 1/z, add up to 1. -/
theorem log_derivative_terms_at_reciprocal_points_sum_to_one (z : ℝ) (hz : 0 < z) (hne : z - 1 ≠ 0) (hne1 : 1 / z - 1 ≠ 0) :
    z / (z - 1) + 1 / z / (1 / z - 1) = 1 := by
  grind

/-- For K > 0, the difference between 2(1 − K)/K and 1 + K − K², the expressions for σₑ²/R(1) and R(0)/R(1) at D = 2, equals (2 − K)(1 − K − K²)/K, the expression for s²/R(1). -/
theorem noise_variance_factorization_two_extra_cycles (K : ℝ) (hK : 0 < K) :
    2 * (1 - K) / K - (1 + K - K ^ 2) = (2 - K) * (1 - K - K ^ 2) / K := by
  field_simp
  ring

/-- For K > 0 and nonzero denominators, the expression 2(1 − K)/((2 − K)(1 − K − K²)) for the jitter enhancement G₂ equals G₀ = 2/(2 − K) times the factor 1 + K²/(1 − K − K²). -/
theorem jitter_enhancement_two_extra_cycles_as_multiple_of_g0 (K : ℝ) (hK : 0 < K) (hne : (2 - K) * (1 - K - K ^ 2) ≠ 0) (hne1 : 2 - K ≠ 0)
    (hne2 : 1 - K - K ^ 2 ≠ 0) :
    2 * (1 - K) / ((2 - K) * (1 - K - K ^ 2)) = 2 / (2 - K) * (1 + K ^ 2 / (1 - K - K ^ 2)) := by
  field_simp
  ring

/-- For D = 2 and K > 0, the characteristic polynomial z³ − z² + K takes the value K − 4/27 at z = 2/3. -/
theorem characteristic_polynomial_value_at_two_thirds (K : ℝ) (hK : 0 < K) :
    (2 / 3) ^ 3 - (2 / 3) ^ 2 + K = K - 4 / 27 := by
  ring

/-- For D = 2 and K = 4/27, the characteristic polynomial z³ − z² + 4/27 equals (z − 2/3)²(z + 1/3) for real z > 0. -/
theorem characteristic_polynomial_factorization_at_gain_four_over_twenty_seven (z : ℝ) (hz : 0 < z) :
    (z - 2 / 3) ^ 2 * (z + 1 / 3) = z ^ 3 - z ^ 2 + 4 / 27 := by
  ring

end DelayLockedLoopWithExtraLatency
